import Mathlib

/-!
# Stationary densities and Graham's drift for a uniaxial magnetic moment

A fixed-length magnetic moment with volume V, temperature T and energy −uV cos²θ follows Brown's equation, in time units making the rotational diffusion coefficient 1/2. Here th is the angle θ from the easy axis, z = cos θ, and s = uV/(k_B T) > 0.

The Itô drifts of z and θ are taken as Kz = −z + s z(1 − z²) and Kth = ½ cot θ − s sin θ cos θ. Transforming Kz as a vector, by multiplying by dθ/dz, gives the wrong drift Kbad = Kth + ½ cot θ.

The noise covariance Qᵐⁿ is diagonal, with entry 1 − z² for z and 1 for θ. Including the azimuth φ, its determinant Q satisfies √Q = 1 in (z, φ) and √Q = 1/sin θ in (θ, φ). Graham's drift is hᵐ = Kᵐ − ½√Q ∂ₙ(Qᵐⁿ/√Q), with Kᵐ the Itô drift.
-/

open Real

namespace StationaryDensitiesAndGrahamSDrift

/-- For θ > 0 with sin θ ≠ 0, the unnormalised density P = sin θ · exp(s cos²θ) satisfies the zero-current condition ½ dP/dθ = Kth · P. -/
theorem boltzmann_density_has_zero_current (th s Kth : ℝ) (hth : 0 < th) (hs : 0 < s) (hne : 2 * sin th ≠ 0)
    (eKth : Kth = cos th / (2 * sin th) - s * sin th * cos th) :
    deriv (fun th ↦ sin th * exp (s * (cos th) ^ 2)) th / 2 = Kth * sin th * exp (s * (cos th) ^ 2) := by
  subst eKth
  have hder : HasDerivAt (fun th ↦ sin th * exp (s * (cos th) ^ 2)) _ th :=
    (hasDerivAt_id' _).sin.fun_mul (((hasDerivAt_id' _).cos.fun_pow 2).const_mul s).exp
  rw [hder.deriv]
  grind

/-- For θ > 0 with sin θ ≠ 0, the unnormalised density P = sin²θ · exp(s cos²θ) satisfies the zero-current condition with the wrong drift, ½ dP/dθ = Kbad · P. -/
theorem sin_squared_density_has_zero_current_for_wrong_drift (th s Kth Kbad : ℝ) (hth : 0 < th) (hs : 0 < s) (hne : 2 * sin th ≠ 0)
    (eKth : Kth = cos th / (2 * sin th) - s * sin th * cos th)
    (eKbad : Kbad = Kth + cos th / (2 * sin th)) :
    deriv (fun th ↦ (sin th) ^ 2 * exp (s * (cos th) ^ 2)) th / 2 = Kbad * (sin th) ^ 2 * exp (s * (cos th) ^ 2) := by
  subst eKbad eKth
  have hder : HasDerivAt (fun th ↦ (sin th) ^ 2 * exp (s * (cos th) ^ 2)) _ th :=
    ((hasDerivAt_id' _).sin.fun_pow 2).fun_mul (((hasDerivAt_id' _).cos.fun_pow 2).const_mul s).exp
  rw [hder.deriv]
  field_simp
  ring

/-- For z > 0, the z component of Graham's drift in the coordinates (z, φ), Kz − ½ d(1 − z²)/dz, equals s z(1 − z²). -/
theorem graham_drift_on_sphere_z_component (z s Kz : ℝ) (hz : 0 < z) (hs : 0 < s) (eKz : Kz = (-z) + s * z * (1 - z ^ 2)) :
    Kz - deriv (fun z ↦ 1 - z ^ 2) z / 2 = s * z * (1 - z ^ 2) := by
  subst eKz
  have hder : HasDerivAt (fun z ↦ 1 - z ^ 2) _ z :=
    ((hasDerivAt_id' _).fun_pow 2).const_sub 1
  rw [hder.deriv]
  ring

/-- For θ > 0 with sin θ ≠ 0, the θ component of Graham's drift in the coordinates (θ, φ), Kth − (d sin θ/dθ)/(2 sin θ), equals −s sin θ cos θ. -/
theorem graham_drift_on_sphere_theta_component (th s Kth : ℝ) (hth : 0 < th) (hs : 0 < s) (hne : 2 * sin th ≠ 0)
    (eKth : Kth = cos th / (2 * sin th) - s * sin th * cos th) :
    Kth - deriv (fun th ↦ sin th) th / (2 * sin th) = (-s) * sin th * cos th := by
  subst eKth
  have hder : HasDerivAt (fun th ↦ sin th) _ th :=
    (hasDerivAt_id' _).sin
  rw [hder.deriv]
  ring

end StationaryDensitiesAndGrahamSDrift
